import Mathlib

/-!
# Sturmian overlaps for the 1s–2s two-photon amplitude of a hydrogen-like ion

The 1s–2s two-photon amplitude of a nonrelativistic hydrogen-like ion is expanded in the Sturmian functions Sₙ(ρ) = x² exp(−x/2) Lₙ₋₂⁽³⁾(x), with x = 2κρ, n ≥ 2, generalized Laguerre polynomials L and scaled radius ρ = Zr/a₀. The intermediate energy is −κ²/2 in units of Z² hartree; at resonance κ² = 5/8.

Taken as given are the integral

Jₙ(λ) = ∫₀^∞ Sₙ ρ exp(−λρ) dρ = 4κ²n(n²−1)(λ−κ)ⁿ⁻²/(λ+κ)ⁿ⁺²

and the dipole overlap with the 2s state, Bₙ = −[Jₙ′(½) + ½Jₙ″(½)]/√2. Primes denote derivatives with respect to λ. With yₙ = nκ, the second theorem starts from the expressions

Jₙ′/Jₙ = (2yₙ−4λ)/(λ²−κ²),

Jₙ″/Jₙ = [(2yₙ−4λ)² − 2λ(2yₙ−4λ) − 4(λ²−κ²)]/(λ²−κ²)².

In the theorems, ka is κ, lam is the decay constant λ, and yy is yₙ.
-/

open Real

namespace SturmianOverlapsForTheSS

/-- For positive κ and λ with λ² ≠ κ², the λ-derivative of (λ−κ)³/(λ+κ)⁷, which is J₅(λ) without its constant factor, equals this function times (10κ−4λ)/(λ²−κ²). -/
theorem sturmian_integral_derivative_for_n_five (ka lam : ℝ) (hka : 0 < ka) (hlam : 0 < lam) (hne : lam ^ 2 - ka ^ 2 ≠ 0) :
    deriv (fun lam ↦ (lam - ka) ^ 3 / (lam + ka) ^ 7) lam = (lam - ka) ^ 3 / (lam + ka) ^ 7 * (10 * ka - 4 * lam) / (lam ^ 2 - ka ^ 2) := by
  have hder : HasDerivAt (fun lam ↦ (lam - ka) ^ 3 / (lam + ka) ^ 7) _ lam :=
    (((hasDerivAt_id' _).sub_const ka).fun_pow 3).fun_div (((hasDerivAt_id' _).add_const ka).fun_pow 7) (by positivity)
  rw [hder.deriv]
  field_simp
  ring

/-- At λ = 1/2 and λ²−κ² = −3/8, the expression for Jₙ′/Jₙ + ½Jₙ″/Jₙ that enters the 2s overlap Bₙ equals (16/9)(8yₙ² − 23yₙ + 18), for positive yₙ. -/
theorem overlap_2s_factor_is_quadratic_polynomial (yy : ℝ) (hyy : 0 < yy) :
    (2 * yy - 2) / ((-3) / 8) + ((2 * yy - 2) ^ 2 - (2 * yy - 2) + 4 * 3 / 8) / (2 * (3 / 8) ^ 2) = 16 / 9 * (8 * yy ^ 2 - 23 * yy + 18) := by
  ring

end SturmianOverlapsForTheSS
